import Mathlib

/-!
# Sensitivity of a MOSFET's inferred slope and threshold to errors in two current readings

An n-channel MOSFET in saturation obeys √I = s(V_G − V_T), with drain current I, gate bias V_G, threshold V_T and slope s. At one temperature, currents read at gate biases V_a and V_b determine s and V_T. The symbols ua = V_a − V_T and ub = V_b − V_T are the true overdrives, positive and unequal, so ub − ua is the bias difference. The readings are the true currents times 1 + xa and 1 + xb, where xa and xb are relative errors; √(1 + 0) marks an error-free reading.

The inferred slope, divided by the true slope, is

S = (ub·√(1 + xb) − ua·√(1 + xa))/(ub − ua).

The inferred threshold minus V_a is −ua·√(1 + xa)/S. Gate biases are error-free, so this expression has the same derivatives as the inferred threshold. All derivatives are taken at xa = xb = 0.
-/

open Real

namespace SensitivityOfAMosfetSInferred

/-- At zero error, the derivative of the inferred slope with respect to the relative error xb of the current at V_b, divided by the slope, is ub/(2(ub − ua)). -/
theorem slope_relative_sensitivity_to_current_b (ua ub : ℝ) (hua : 0 < ua) (hub : 0 < ub)
    (hne : (ub * √(1 + 0) - ua * √(1 + 0)) / (ub - ua) ≠ 0) (hne1 : ub - ua ≠ 0)
    (hne2 : 2 * (ub - ua) ≠ 0) :
    deriv (fun xb ↦ (ub * √(1 + xb) - ua * √(1 + 0)) / (ub - ua)) 0 / ((ub * √(1 + 0) - ua * √(1 + 0)) / (ub - ua)) = ub / (2 * (ub - ua)) := by
  have hder : HasDerivAt (fun xb ↦ (ub * √(1 + xb) - ua * √(1 + 0)) / (ub - ua)) _ 0 :=
    (((((hasDerivAt_id' _).const_add 1).sqrt (by positivity)).const_mul ub).sub_const (ua * √(1 + 0))).div_const (ub - ua)
  rw [hder.deriv]
  field_simp
  ring

/-- At zero error, the derivative of the inferred slope with respect to the relative error xa of the current at V_a, divided by the slope, is −ua/(2(ub − ua)). -/
theorem slope_relative_sensitivity_to_current_a (ua ub : ℝ) (hua : 0 < ua) (hub : 0 < ub)
    (hne : (ub * √(1 + 0) - ua * √(1 + 0)) / (ub - ua) ≠ 0) (hne1 : ub - ua ≠ 0)
    (hne2 : 2 * (ub - ua) ≠ 0) :
    deriv (fun xa ↦ (ub * √(1 + 0) - ua * √(1 + xa)) / (ub - ua)) 0 / ((ub * √(1 + 0) - ua * √(1 + 0)) / (ub - ua)) = (-ua) / (2 * (ub - ua)) := by
  have hder : HasDerivAt (fun xa ↦ (ub * √(1 + 0) - ua * √(1 + xa)) / (ub - ua)) _ 0 :=
    (((((hasDerivAt_id' _).const_add 1).sqrt (by positivity)).const_mul ua).const_sub (ub * √(1 + 0))).div_const (ub - ua)
  rw [hder.deriv]
  field_simp
  ring

/-- At zero error, the derivative of the inferred threshold, measured from V_a, with respect to the relative error xb of the current at V_b is ua·ub/(2(ub − ua)). -/
theorem threshold_sensitivity_to_current_b (ua ub : ℝ) (hua : 0 < ua) (hub : 0 < ub)
    (hne : (ub * √(1 + 0) - ua * √(1 + 0)) / (ub - ua) ≠ 0) (hne1 : ub - ua ≠ 0)
    (hne2 : 2 * (ub - ua) ≠ 0) :
    deriv (fun xb ↦ (-ua) * √(1 + 0) / ((ub * √(1 + xb) - ua * √(1 + 0)) / (ub - ua))) 0 = ua * ub / (2 * (ub - ua)) := by
  have hder : HasDerivAt (fun xb ↦ (-ua) * √(1 + 0) / ((ub * √(1 + xb) - ua * √(1 + 0)) / (ub - ua))) _ 0 :=
    (hasDerivAt_const _ ((-ua) * √(1 + 0))).fun_div ((((((hasDerivAt_id' _).const_add 1).sqrt (by positivity)).const_mul ub).sub_const (ua * √(1 + 0))).div_const (ub - ua)) (by positivity)
  rw [hder.deriv]
  field_simp
  ring

/-- At zero error, the derivative of the inferred threshold, measured from V_a, with respect to the relative error xa of the current at V_a is −ua·ub/(2(ub − ua)). -/
theorem threshold_sensitivity_to_current_a (ua ub : ℝ) (hua : 0 < ua) (hub : 0 < ub)
    (hne : (ub * √(1 + 0) - ua * √(1 + 0)) / (ub - ua) ≠ 0) (hne1 : ub - ua ≠ 0)
    (hne2 : 2 * (ub - ua) ≠ 0) :
    deriv (fun xa ↦ (-ua) * √(1 + xa) / ((ub * √(1 + 0) - ua * √(1 + xa)) / (ub - ua))) 0 = (-ua) * ub / (2 * (ub - ua)) := by
  have hder : HasDerivAt (fun xa ↦ (-ua) * √(1 + xa) / ((ub * √(1 + 0) - ua * √(1 + xa)) / (ub - ua))) _ 0 :=
    ((((hasDerivAt_id' _).const_add 1).sqrt (by positivity)).const_mul (-ua)).fun_div ((((((hasDerivAt_id' _).const_add 1).sqrt (by positivity)).const_mul ua).const_sub (ub * √(1 + 0))).div_const (ub - ua)) (by positivity)
  rw [hder.deriv]
  field_simp
  ring

end SensitivityOfAMosfetSInferred
